import Mathlib

/-!
# Surface composition and removal rate in the etching of a two-component solid

A solid AB is etched from columns of sites, each exposing one atom at a time. Exposed A and B atoms leave with first-order rate constants kA and kB, uncovering the next atom below; nothing redeposits. The bulk fraction of A is x. Down a column, A follows A with probability pAA = x + cc·(1 − x) and follows B with probability pAB = x·(1 − cc), where cc, here positive, measures the bulk order.

The surface fraction of A is th0 initially, thq at time q and ths in the steady state. Rs is the steady number of atoms removed per site and time, and lam = (1 − cc)·D is the relaxation rate of the surface composition, with D = x·kB + (1 − x)·kA. The variable u is the ratio kA/kB.
-/

open Real

namespace SurfaceCompositionAndRemovalRateIn

/-- At the steady surface composition, the removal rates of exposed A and B atoms add up to the harmonic mean of the two rate constants, weighted by the bulk fractions. -/
theorem steady_removal_rate_eq_harmonic_mean (kA kB x Rs D ths : ℝ) (hkA : 0 < kA) (hkB : 0 < kB) (hx : 0 < x)
    (hne : x / kA + (1 - x) / kB ≠ 0) (hne1 : D ≠ 0) (eRs : Rs = 1 / (x / kA + (1 - x) / kB))
    (eD : D = x * kB + (1 - x) * kA) (eths : ths = x * kB / D) :
    kA * ths + kB * (1 - ths) = Rs := by
  subst eths eD eRs
  grind

/-- The exponential approach of the surface fraction of A to its steady value satisfies the balance equation: exposed A atoms replaced by B count as loss, and exposed B atoms replaced by A as gain. -/
theorem exponential_relaxation_satisfies_balance_equation (kA kB q x th0 cc pAA pAB D lam ths thq : ℝ) (hkA : 0 < kA) (hkB : 0 < kB) (hq : 0 < q)
    (hx : 0 < x) (hth0 : 0 < th0) (hcc : 0 < cc) (hne : D ≠ 0)
    (hne1 : x * kB + (1 - x) * kA ≠ 0) (epAA : pAA = x + cc * (1 - x))
    (epAB : pAB = x * (1 - cc)) (eD : D = x * kB + (1 - x) * kA) (elam : lam = (1 - cc) * D)
    (eths : ths = x * kB / D) (ethq : thq = ths + (th0 - ths) * exp ((-lam) * q)) :
    deriv (fun q ↦ x * kB / (x * kB + (1 - x) * kA) + (th0 - x * kB / (x * kB + (1 - x) * kA)) * exp ((-((1 - cc) * (x * kB + (1 - x) * kA))) * q)) q = (-kA) * (1 - pAA) * thq + kB * pAB * (1 - thq) := by
  subst ethq eths elam eD epAB epAA
  have hder : HasDerivAt (fun q ↦ x * kB / (x * kB + (1 - x) * kA) + (th0 - x * kB / (x * kB + (1 - x) * kA)) * exp ((-((1 - cc) * (x * kB + (1 - x) * kA))) * q)) _ q :=
    (((hasDerivAt_id' _).const_mul (-((1 - cc) * (x * kB + (1 - x) * kA)))).exp.const_mul (th0 - x * kB / (x * kB + (1 - x) * kA))).const_add (x * kB / (x * kB + (1 - x) * kA))
  rw [hder.deriv]
  field_simp
  ring

/-- The time derivative of the removed amount per site, written as a steady linear term plus a saturating exponential term, equals the removal rate at the surface composition of that moment. -/
theorem deriv_removed_amount_eq_removal_rate (kA kB q x th0 cc D lam ths thq : ℝ) (hkA : 0 < kA) (hkB : 0 < kB) (hq : 0 < q)
    (hx : 0 < x) (hth0 : 0 < th0) (hcc : 0 < cc) (hne : D ≠ 0)
    (hne1 : x / kA + (1 - x) / kB ≠ 0) (hne2 : (1 - cc) * (x * kB + (1 - x) * kA) ≠ 0)
    (eD : D = x * kB + (1 - x) * kA) (elam : lam = (1 - cc) * D) (eths : ths = x * kB / D)
    (ethq : thq = ths + (th0 - ths) * exp ((-lam) * q)) :
    deriv (fun q ↦ 1 / (x / kA + (1 - x) / kB) * q + (kA * th0 + kB * (1 - th0) - 1 / (x / kA + (1 - x) / kB)) * (1 - exp ((-((1 - cc) * (x * kB + (1 - x) * kA))) * q)) / ((1 - cc) * (x * kB + (1 - x) * kA))) q = kA * thq + kB * (1 - thq) := by
  subst ethq eths elam eD
  have hder : HasDerivAt (fun q ↦ 1 / (x / kA + (1 - x) / kB) * q + (kA * th0 + kB * (1 - th0) - 1 / (x / kA + (1 - x) / kB)) * (1 - exp ((-((1 - cc) * (x * kB + (1 - x) * kA))) * q)) / ((1 - cc) * (x * kB + (1 - x) * kA))) _ q :=
    ((hasDerivAt_id' _).const_mul (1 / (x / kA + (1 - x) / kB))).fun_add (((((hasDerivAt_id' _).const_mul (-((1 - cc) * (x * kB + (1 - x) * kA)))).exp.const_sub 1).const_mul (kA * th0 + kB * (1 - th0) - 1 / (x / kA + (1 - x) / kB))).div_const ((1 - cc) * (x * kB + (1 - x) * kA)))
  rw [hder.deriv]
  grind

/-- As a function of u = kA/kB, the steady surface fraction of A has the slope −(1 − x)/x at u = 0. -/
theorem steady_fraction_slope_at_zero_rate_ratio (kB x : ℝ) (hkB : 0 < kB) (hx : 0 < x) (hne : x * kB + (1 - x) * (kB * 0) ≠ 0) :
    deriv (fun u ↦ x * kB / (x * kB + (1 - x) * (kB * u))) 0 = (-(1 - x)) / x := by
  have hder : HasDerivAt (fun u ↦ x * kB / (x * kB + (1 - x) * (kB * u))) _ 0 :=
    (hasDerivAt_const _ (x * kB)).fun_div ((((hasDerivAt_id' _).const_mul kB).const_mul (1 - x)).const_add (x * kB)) (by positivity)
  rw [hder.deriv]
  grind

/-- The steady removal rate divided by kA, as a function of u = kA/kB, has the slope −(1 − x)/x² at u = 0. -/
theorem scaled_steady_rate_slope_at_zero_rate_ratio (kB x : ℝ) (hkB : 0 < kB) (hx : 0 < x) (hne : x * kB + (1 - x) * (kB * 0) ≠ 0) :
    deriv (fun u ↦ kB / (x * kB + (1 - x) * (kB * u))) 0 = (-(1 - x)) / x ^ 2 := by
  have hder : HasDerivAt (fun u ↦ kB / (x * kB + (1 - x) * (kB * u))) _ 0 :=
    (hasDerivAt_const _ kB).fun_div ((((hasDerivAt_id' _).const_mul kB).const_mul (1 - x)).const_add (x * kB)) (by positivity)
  rw [hder.deriv]
  grind

/-- For a surface that starts with the bulk composition, the initial removal rate divided by the steady one, minus 1, equals x(1 − x)(r − 1)²/r with r = kB/kA. -/
theorem relative_initial_rate_excess_for_bulk_composition (kA kB x Rs : ℝ) (hkA : 0 < kA) (hkB : 0 < kB) (hx : 0 < x)
    (hne : x / kA + (1 - x) / kB ≠ 0) (hne1 : Rs ≠ 0)
    (eRs : Rs = 1 / (x / kA + (1 - x) / kB)) :
    (x * kA + (1 - x) * kB) / Rs - 1 = x * (1 - x) * (kB / kA - 1) ^ 2 / (kB / kA) := by
  subst eRs
  field_simp
  ring

end SurfaceCompositionAndRemovalRateIn
